import Mathlib

/-!
# Relaxation of dopant–defect pairing in a closed cell

A dopant A binds a point defect X, A + X ⇌ AX, in a closed, uniform cell at constant temperature. Pairing is the sole reaction and follows mass action, with formation constant skf and dissociation constant skr. Total dopant and total defect concentrations are conserved.

Here sa, sv and sp are the equilibrium concentrations of free dopant, free defect and pairs, so sp = skf·sa·sv/skr and the totals are sa + sp and sv + sp. In the first theorem sx is the excess of pairs over equilibrium; in the second it is the differentiation variable, the pair concentration itself. Further, st is time, sl is the relaxation rate λ = skf·(sa + sv) + skr, and se is the dimensionless initial excess skf·x₀/λ, so the initial pair excess is x₀ = se·sl/skf. All parameters, the excess and the time are taken positive.
-/

open Real

namespace RelaxationOfDopantDefectPairingIn

/-- When the pair concentration exceeds its equilibrium value skf·sa·sv/skr by sx at fixed totals, the net mass-action pairing rate equals −λ·sx + skf·sx², with λ = skf·(sa + sv) + skr. -/
theorem net_pairing_rate_in_terms_of_pair_excess (sa sv skf skr sx : ℝ) (hsa : 0 < sa) (hsv : 0 < sv) (hskf : 0 < skf) (hskr : 0 < skr)
    (hsx : 0 < sx) :
    skf * (sa - sx) * (sv - sx) - skr * (skf * sa * sv / skr + sx) = (-(skf * (sa + sv) + skr)) * sx + skf * sx ^ 2 := by
  field_simp
  ring

/-- At fixed totals sa + sp and sv + sp, minus the derivative of the net pairing rate with respect to the pair concentration, evaluated at sp, equals skf·(sa + sv) + skr. -/
theorem neg_slope_of_pairing_rate_eq_relaxation_rate (sa sv sp skf skr : ℝ) (hsa : 0 < sa) (hsv : 0 < sv) (hsp : 0 < sp) (hskf : 0 < skf)
    (hskr : 0 < skr) :
    -deriv (fun sx ↦ skf * (sa + sp - sx) * (sv + sp - sx) - skr * sx) sp = skf * (sa + sv) + skr := by
  have hder : HasDerivAt (fun sx ↦ skf * (sa + sp - sx) * (sv + sp - sx) - skr * sx) _ sp :=
    ((((hasDerivAt_id' _).const_sub (sa + sp)).const_mul skf).fun_mul ((hasDerivAt_id' _).const_sub (sv + sp))).fun_sub ((hasDerivAt_id' _).const_mul skr)
  rw [hder.deriv]
  ring

/-- The pair excess x(st) = x₀·exp(−sl·st) / (1 − se·(1 − exp(−sl·st))), with x₀ = se·sl/skf, satisfies dx/d(st) = −sl·x + skf·x² at every positive time at which its denominator is nonzero. -/
theorem closed_form_excess_satisfies_relaxation_equation (skf st sl se : ℝ) (hskf : 0 < skf) (hst : 0 < st) (hsl : 0 < sl) (hse : 0 < se)
    (hne : 1 - se * (1 - exp ((-sl) * st)) ≠ 0) :
    deriv (fun st ↦ se * sl / skf * exp ((-sl) * st) / (1 - se * (1 - exp ((-sl) * st)))) st = (-sl) * (se * sl / skf) * exp ((-sl) * st) / (1 - se * (1 - exp ((-sl) * st))) + skf * (se * sl / skf * exp ((-sl) * st) / (1 - se * (1 - exp ((-sl) * st)))) ^ 2 := by
  have hder : HasDerivAt (fun st ↦ se * sl / skf * exp ((-sl) * st) / (1 - se * (1 - exp ((-sl) * st)))) _ st :=
    (((hasDerivAt_id' _).const_mul (-sl)).exp.const_mul (se * sl / skf)).fun_div (((((hasDerivAt_id' _).const_mul (-sl)).exp.const_sub 1).const_mul se).const_sub 1) hne
  rw [hder.deriv]
  field_simp
  ring

end RelaxationOfDopantDefectPairingIn
